# Extrapolating orbitals through their density matrices: unitary rotations of the history leave the predicted density unchanged

**Q:** Which objects and conventions are fixed before anything is claimed?

**A:** At each stored time step $j$ there is a complex $n\times k$ matrix $C_j$. Its columns are the coefficients of $k$ orbitals in $n$ basis functions. The basis has an overlap matrix $S_j$, the weights $w_j$ are real, and $r$ is the reference step. With $^H$ for the conjugate transpose, the density matrix and the predicted orbitals are

$$P_j=C_jC_j^H,\qquad Y=\sum_j w_j\,C_jC_j^H S_j C_r .$$

When the orbitals are orthonormal, $C_j^HS_jC_j=1$, the matrix $P_j$ is their physical density matrix with one electron in each orbital. Here the name is kept for the product $CC^H$ even when the orbitals are not orthonormal. In Lean, `ι` labels the steps, `n` the basis functions and `k` the orbitals, all finite.

```lean
import Mathlib

open Matrix

namespace OrbitalExtrapolation

noncomputable section

variable {ι n k : Type*} [Fintype ι] [Fintype n] [Fintype k]

/-- The density matrix `C Cᴴ` of a set of orbitals stored as the columns of `C`. -/
def density (C : Matrix n k ℂ) : Matrix n n ℂ := C * Cᴴ

/-- The predicted orbitals `∑ j, w j • C j (C j)ᴴ S j C r`, with weights `w`, overlap
matrices `S`, orbital history `C` and reference step `r`. -/
def predict (w : ι → ℝ) (S : ι → Matrix n n ℂ) (C : ι → Matrix n k ℂ) (r : ι) :
    Matrix n k ℂ :=
  ∑ j, (w j : ℂ) • (density (C j) * S j * C r)
```

For an orthonormal basis, set $S_j=1$; taking $r$ as the first step then gives $Y=\sum_j w_jC_jC_j^HC_1$. For comparison there is also direct extrapolation of the coefficients, $\sum_j w_jC_j$.

```lean
/-- Direct extrapolation of the orbital coefficients, `∑ j, w j • C j`. -/
def naive (w : ι → ℝ) (C : ι → Matrix n k ℂ) : Matrix n k ℂ :=
  ∑ j, (w j : ℂ) • C j
```

**Q:** My orbitals come from a diagonaliser, which picks phases and mixes degenerate vectors as it likes. Where is that freedom?

**A:** Provided each degenerate level lies either wholly inside or wholly outside the set of $k$ orbitals, it is a unitary $k\times k$ matrix $U_j$, chosen separately at each step, which replaces $C_j$ by $C_jU_j$. The density matrix does not notice:

$$(C_jU_j)(C_jU_j)^H=C_jU_jU_j^HC_j^H=C_jC_j^H .$$

The Lean proof regroups the product in the same way and uses `U * Uᴴ = 1`.

```lean
omit [Fintype n] in
/-- A unitary rotation among the orbitals leaves their density matrix unchanged. -/
theorem density_gauge [DecidableEq k] (C : Matrix n k ℂ) {U : Matrix k k ℂ}
    (hU : U ∈ unitaryGroup k ℂ) : density (C * U) = density C := by
  have h : U * Uᴴ = 1 := mem_unitaryGroup_iff.mp hU
  calc density (C * U) = C * (U * Uᴴ) * Cᴴ := by
        simp only [density, conjTranspose_mul, Matrix.mul_assoc]
    _ = density C := by rw [h, Matrix.mul_one, density]
```

This relies on `density` giving all $k$ orbitals equal weight. Fractional occupations that differ between orbitals are not covered.

**Q:** The predictor also contains a bare $C_r$, though, and that does change.

**A:** It does, and it is the only factor that does. Since $U_r$ does not depend on $j$, it comes out of the sum:

$$\sum_j w_j\,(C_jU_j)(C_jU_j)^HS_j\,C_rU_r=\Big(\sum_j w_j\,C_jC_j^HS_jC_r\Big)U_r=YU_r .$$

`predict_gauge` states this for any real weights, any matrices `S j` and any history, orthonormal or not. The hypothesis `hU` says that every `U j` is unitary.

```lean
/-- Rotating every stored orbital set by its own unitary matrix rotates the predicted
orbitals by the unitary matrix of the reference step. -/
theorem predict_gauge [DecidableEq k] (w : ι → ℝ) (S : ι → Matrix n n ℂ)
    (C : ι → Matrix n k ℂ) (r : ι) {U : ι → Matrix k k ℂ}
    (hU : ∀ j, U j ∈ unitaryGroup k ℂ) :
    predict w S (fun j => C j * U j) r = predict w S C r * U r := by
  -- the density matrix of each step does not see the gauge
  have h : ∀ j, density (C j * U j) = density (C j) := fun j => density_gauge (C j) (hU j)
  simp only [predict, h, Matrix.sum_mul, Matrix.smul_mul, Matrix.mul_assoc]
```

The proof turns on `simp only` being able to rewrite inside a sum. The equation `h` holds for every `j`, and the term to be changed contains the summation variable, which a plain `rw` cannot reach. `density` is left folded, so `density (C j * U j)` is still there to be recognised. The remaining lemmas move `U r` through the sum and the scalar factors.

**Q:** So the orbitals rotate. What about the density I would compute from them?

**A:** Apply the first identity to $Y$: $(YU_r)(YU_r)^H=YY^H$. Since $Y$ need not be orthonormal, $YY^H$ is in general not yet a physical density matrix; the last answer gives the one obtained after orthonormalising $Y$. The Lean proof rewrites with `predict_gauge` and then with `density_gauge`.

```lean
/-- The density matrix of the predicted orbitals is unchanged when every stored orbital
set is rotated by its own unitary matrix. -/
theorem predicted_density_gauge_invariant [DecidableEq k] (w : ι → ℝ)
    (S : ι → Matrix n n ℂ) (C : ι → Matrix n k ℂ) (r : ι) {U : ι → Matrix k k ℂ}
    (hU : ∀ j, U j ∈ unitaryGroup k ℂ) :
    density (predict w S (fun j => C j * U j) r) = density (predict w S C r) := by
  rw [predict_gauge w S C r hU, density_gauge _ (hU r)]
```

**Q:** You assume that the two histories are related by unitaries. I may only know that their density matrices agree.

**A:** Then the unitary can be constructed. Let $DD^H=CC^H$ and $D^HSD=1$, the second condition meaning that the orbitals in $D$ are normalised and mutually orthogonal in the metric $S$. Put $U=C^HSD$. Then

$$CU=CC^HSD=DD^HSD=D,$$

$$U^HU=D^HS^HC\,U=D^HS^HD=(D^HSD)^H=1 .$$

The equation `e` in the proof is the first line, and the final `calc` block is the second. $S$ need not be Hermitian for this.

```lean
/-- If `D` is orthonormal in the metric `S` and has the same density matrix as `C`, then
`D` is `C` rotated by the unitary matrix `Cᴴ S D`. -/
theorem gauge_of_density_eq [DecidableEq k] {C D : Matrix n k ℂ} {S : Matrix n n ℂ}
    (hD : Dᴴ * S * D = 1) (h : density D = density C) :
    Cᴴ * S * D ∈ unitaryGroup k ℂ ∧ D = C * (Cᴴ * S * D) := by
  have e : C * (Cᴴ * S * D) = D := by
    calc C * (Cᴴ * S * D) = density C * S * D := by
          simp only [density, Matrix.mul_assoc]
      _ = density D * S * D := by rw [h]
      _ = D * (Dᴴ * S * D) := by simp only [density, Matrix.mul_assoc]
      _ = D := by rw [hD, Matrix.mul_one]
  refine ⟨mem_unitaryGroup_iff'.mpr ?_, e.symm⟩
  -- the overlap of the rotation with itself reduces to the orthonormality of `D`
  calc (Cᴴ * S * D)ᴴ * (Cᴴ * S * D) = Dᴴ * Sᴴ * (C * (Cᴴ * S * D)) := by
        simp only [conjTranspose_mul, conjTranspose_conjTranspose, Matrix.mul_assoc]
    _ = Dᴴ * Sᴴ * D := by rw [e]
    _ = (Dᴴ * S * D)ᴴ := by
        simp only [conjTranspose_mul, conjTranspose_conjTranspose, Matrix.mul_assoc]
    _ = 1 := by rw [hD, conjTranspose_one]
```

For whole histories, $D_jD_j^H=C_jC_j^H$ at every step lets us replace each density matrix in the sum, and $D_r=C_rU$ takes care of the last factor. The prediction from $D$ is therefore the prediction from $C$ times $U$, and the densities agree. The proof uses orthonormality only for $D_r$, where it gives $U$ by an explicit formula. The conclusion holds even without it, because two $n\times k$ matrices with the same $CC^H$ always differ by a unitary factor on the right, but that more general fact is not proved here. Both histories use the same weights and overlaps.

```lean
/-- Two orbital histories with the same density matrix at every step predict the same
density matrix, provided the reference orbitals of one of them are orthonormal. -/
theorem predicted_density_of_density_eq [DecidableEq k] (w : ι → ℝ)
    (S : ι → Matrix n n ℂ) (C D : ι → Matrix n k ℂ) (r : ι)
    (hD : (D r)ᴴ * S r * D r = 1) (h : ∀ j, density (D j) = density (C j)) :
    density (predict w S D r) = density (predict w S C r) := by
  obtain ⟨hU, e⟩ := gauge_of_density_eq hD (h r)
  generalize (C r)ᴴ * S r * D r = U at hU e
  have hp : predict w S D r = predict w S C r * U := by
    simp only [predict, h, e, Matrix.sum_mul, Matrix.smul_mul, Matrix.mul_assoc]
  rw [hp, density_gauge _ hU]
```

Here `generalize` gives the explicit unitary the name `U`. Without it, the equation for `D r` would have `D r` on its right-hand side too, and `simp` could go on rewriting it.

**Q:** Is there an example with a truly nonorthogonal basis?

**A:** Take two basis functions with overlap $1/2$, and the orbitals $C=(1,0)^T$ and $D=(i,0)^T$. They differ by the phase $i$, share one density matrix, and $D^HSD=1$. Lean checks the matrix entries, and tells the orbitals apart by the real part of the first one.

```lean
/-- In a basis of two functions with overlap 1/2, the orbitals `(1, 0)` and `(i, 0)` are
different, have the same density matrix, and the second is normalised. -/
theorem density_eq_witness :
    (!![Complex.I; 0] : Matrix (Fin 2) (Fin 1) ℂ)ᴴ
        * (!![1, 1/2; 1/2, 1] : Matrix (Fin 2) (Fin 2) ℂ)
        * (!![Complex.I; 0] : Matrix (Fin 2) (Fin 1) ℂ) = 1 ∧
      density (!![Complex.I; 0] : Matrix (Fin 2) (Fin 1) ℂ) = density !![1; 0] ∧
      (!![Complex.I; 0] : Matrix (Fin 2) (Fin 1) ℂ) ≠ !![1; 0] := by
  refine ⟨?_, ?_, fun h => ?_⟩
  · ext i j
    fin_cases i
    fin_cases j
    simp [Matrix.mul_apply, Fin.sum_univ_succ]
  · ext i j
    fin_cases i <;> fin_cases j <;> simp [density, Matrix.mul_apply]
  · have h0 := congrArg Complex.re (congrFun (congrFun h 0) 0)
    simp at h0
```

**Q:** Gauge invariance alone would also be satisfied by a predictor that always returns zero. Does this one predict anything sensible?

**A:** It passes the simplest consistency test. Suppose that $C_jC_j^HS_j$, the matrix that projects onto the occupied space when the orbitals are orthonormal, is the same at every step. Suppose also that $\sum_jw_j=1$, so that the weights reproduce a constant, and that $C_r^HS_rC_r=1$. Then

$$Y=\sum_jw_j\,C_rC_r^HS_rC_r=\sum_jw_j\,C_r=C_r .$$

```lean
/-- If `C j (C j)ᴴ S j` is the same at every step, the weights sum to one and the reference
orbitals are orthonormal, the prediction is the reference orbitals themselves. -/
theorem predict_stationary [DecidableEq k] (w : ι → ℝ) (S : ι → Matrix n n ℂ)
    (C : ι → Matrix n k ℂ) (r : ι) (hw : ∑ j, w j = 1)
    (hC : (C r)ᴴ * S r * C r = 1)
    (hP : ∀ j, density (C j) * S j = density (C r) * S r) :
    predict w S C r = C r := by
  have e : density (C r) * S r * C r = C r := by
    calc density (C r) * S r * C r = C r * ((C r)ᴴ * S r * C r) := by
          simp only [density, Matrix.mul_assoc]
      _ = C r := by rw [hC, Matrix.mul_one]
  have hw' : ∑ j, (w j : ℂ) = 1 := by exact_mod_cast hw
  have hj : ∀ j, density (C j) * S j * C r = C r := fun j => by rw [hP j, e]
  simp only [predict, hj]
  rw [← Finset.sum_smul, hw', one_smul]
```

How accurate the prediction is for moving nuclei is a separate question, which depends on the weights and the time step.

**Q:** Why not extrapolate the coefficients directly?

**A:** Because the rotations then matter. Take one basis function, one orbital, weights $2$ and $-1$, and the history $(1,1)$. The prediction is $2-1=1$, with density $1$. Flip the second sign, which is physically irrelevant, and it becomes $2+1=3$, with density $9$. With a single basis function only the length changes, and normalising would hide it. With two basis functions and linearly independent $C_1$, $C_2$, the vectors $2C_1-C_2$ and $2C_1+C_2$ are not parallel, so the difference survives normalisation; the Lean example covers only the one-function case.

```lean
/-- For direct extrapolation with weights 2 and -1 of the history `(1, 1)` of one orbital in one
basis function, flipping the sign of the second entry, which is a unitary rotation, changes the
predicted density matrix. -/
theorem naive_not_gauge_invariant :
    (∀ j, (![1, -1] : Fin 2 → Matrix (Fin 1) (Fin 1) ℂ) j ∈ unitaryGroup (Fin 1) ℂ) ∧
      density (naive ![2, -1]
          (fun j => 1 * (![1, -1] : Fin 2 → Matrix (Fin 1) (Fin 1) ℂ) j)) ≠
        density (naive ![2, -1] (fun _ : Fin 2 => (1 : Matrix (Fin 1) (Fin 1) ℂ))) := by
  refine ⟨fun j => ?_, fun h => ?_⟩
  · fin_cases j <;> simp [mem_unitaryGroup_iff]
  · -- the single matrix entry is 9 on one side and 1 on the other
    have h0 := congrFun (congrFun h 0) 0
    norm_num [density, naive, Fin.sum_univ_two, Matrix.mul_apply] at h0

end

end OrbitalExtrapolation
```

```lean
#print axioms OrbitalExtrapolation.predicted_density_gauge_invariant
#print axioms OrbitalExtrapolation.predicted_density_of_density_eq
#print axioms OrbitalExtrapolation.predict_stationary
#print axioms OrbitalExtrapolation.naive_not_gauge_invariant
```

```
'OrbitalExtrapolation.predicted_density_gauge_invariant' depends on axioms: [propext, Classical.choice, Quot.sound]
'OrbitalExtrapolation.predicted_density_of_density_eq' depends on axioms: [propext, Classical.choice, Quot.sound]
'OrbitalExtrapolation.predict_stationary' depends on axioms: [propext, Classical.choice, Quot.sound]
'OrbitalExtrapolation.naive_not_gauge_invariant' depends on axioms: [propext, Classical.choice, Quot.sound]
```

**Q:** Where would I meet this predictor in a calculation?

**A:** In Born–Oppenheimer molecular dynamics it can supply the starting orbitals for the self-consistent field cycle at a new geometry. The theorems concern that single algebraic step in a finite basis, with $n$ and $k$ the same throughout the history, and not the cycle or the trajectory that follows.

In code one need not build the $n\times n$ density matrix. One forms the small $k\times k$ matrix $C_j^HS_jC_r$, multiplies it from the left by $C_j$, and accumulates the result with weight $w_j$. When the orbitals of step $j$ are orthonormal, the small matrix holds the coefficients, in terms of those orbitals, of the projection onto their span of the reference coefficients $C_r$ read in the basis of step $j$; when the basis functions move with the nuclei, these are not the reference orbitals at their own geometry. Its factor $U_j^H$ cancels the $U_j$ in $C_jU_j$. In general $Y$ is not orthonormal, so it is usually orthonormalised in the new overlap metric $S$ before use. The density matrix after that step is $Y(Y^HSY)^{-1}Y^H$ when $Y^HSY$ is invertible. It too is unchanged when $Y$ is replaced by $YU_r$, although this is not proved in Lean here.
